import Mathlib

/-!
# Silver depletion by interface segregation in a narrow copper line

A copper line with a fixed silver content is in equilibrium between interior sites and interface sites (grain boundaries and walls). Each site holds one atom, Ag atoms do not interact, and no second phase forms.

Ks is the segregation constant K = exp(g/(k_B·T)), where g is the free energy released, excluding mixing entropy, when interior Ag swaps with interface Cu. As is a, the number of interface sites per interior site; Xs is x₀, the total number of Ag atoms per interior site. With interior Ag fraction x and interface occupancy θ, silver conservation reads x + aθ = x₀.

In the dilute treatment (x ≪ 1), θ = Kx/(1 + Kx), ys is x, bs is b = 1 + aK − Kx₀, and Ps is P(x) = Kx² + bx − x₀. Without this approximation, xv is x and tfs is θ.
-/

open Real

namespace SilverDepletionByInterfaceSegregationIn

/-- With the dilute occupancy θ = Kx/(1 + Kx), the silver balance x + aθ − x₀ multiplied by 1 + Kx equals the quadratic P(x) = Kx² + bx − x₀. -/
theorem dilute_silver_balance_eq_quadratic (Ks As Xs ys bs Ps : ℝ) (hKs : 0 < Ks) (hAs : 0 < As) (hXs : 0 < Xs) (hys : 0 < ys)
    (ebs : bs = 1 + As * Ks - Ks * Xs) (ePs : Ps = Ks * ys ^ 2 + bs * ys - Xs) :
    (ys + As * Ks * ys / (1 + Ks * ys) - Xs) * (1 + Ks * ys) = Ps := by
  subst ePs ebs
  field_simp
  ring

/-- At the undepleted interior fraction x = x₀, the quadratic P takes the value aKx₀. -/
theorem dilute_quadratic_at_undepleted_fraction (Ks As Xs : ℝ) (hKs : 0 < Ks) (hAs : 0 < As) (hXs : 0 < Xs) :
    Ks * Xs ^ 2 + (1 + As * Ks - Ks * Xs) * Xs - Xs = As * Ks * Xs := by
  ring

/-- The occupancy θ = Kx/(1 + (K − 1)x) satisfies the segregation isotherm θ/(1 − θ) = Kx/(1 − x), provided the denominators are nonzero. -/
theorem nondilute_occupancy_satisfies_isotherm (Ks xv tfs : ℝ) (hKs : 0 < Ks) (hxv : 0 < xv) (hne : 1 + (Ks - 1) * xv ≠ 0)
    (hne1 : 1 - tfs ≠ 0) (hne2 : 1 - xv ≠ 0) (etfs : tfs = Ks * xv / (1 + (Ks - 1) * xv)) :
    tfs / (1 - tfs) = Ks * xv / (1 - xv) := by
  subst etfs
  grind

/-- With the occupancy θ = Kx/(1 + (K − 1)x), the silver balance x + aθ − x₀ multiplied by the nonzero denominator 1 + (K − 1)x equals (K − 1)x² + (1 + aK − (K − 1)x₀)x − x₀. -/
theorem nondilute_silver_balance_eq_quadratic (Ks As Xs xv tfs : ℝ) (hKs : 0 < Ks) (hAs : 0 < As) (hXs : 0 < Xs) (hxv : 0 < xv)
    (hne : 1 + (Ks - 1) * xv ≠ 0) (etfs : tfs = Ks * xv / (1 + (Ks - 1) * xv)) :
    (xv + As * tfs - Xs) * (1 + (Ks - 1) * xv) = (Ks - 1) * xv ^ 2 + (1 + As * Ks - (Ks - 1) * Xs) * xv - Xs := by
  subst etfs
  grind

end SilverDepletionByInterfaceSegregationIn
